import Mathlib

/-!
# Crossover between SiO(OH)₂ and Si(OH)₄ vapours over silica in steam

Solid silica is in equilibrium with an ideal gas containing steam at partial pressure p. Silicon enters the gas only through reaction 1, SiO₂ + H₂O ⇌ SiO(OH)₂, and reaction 2, SiO₂ + 2 H₂O ⇌ Si(OH)₄. Let av be the silica activity, ps the standard pressure, and k1, k2 the dimensionless equilibrium constants. Mass action gives the partial pressures av·k1·p for SiO(OH)₂ and av·k2·p²/ps for Si(OH)₄. The crossover pressure is p* = ps·k1/k2, and rr = p/p*.

For the temperature dependence, tt is the absolute temperature, h1 and h2 are the standard reaction enthalpies divided by the gas constant R, and s1 and s2 are the standard reaction entropies divided by R. Enthalpies and entropies are taken as independent of temperature, with k1 = exp(s1 − h1/tt) and k2 = exp(s2 − h2/tt).
-/

open Real

namespace CrossoverBetweenSioOhAndSi

/-- At the steam pressure p* = ps·k1/k2, the ratio of the Si(OH)₄ pressure to the SiO(OH)₂ pressure is 1, for any positive silica activity. -/
theorem vapour_pressure_ratio_eq_one_at_crossover (av k1 k2 ps : ℝ) (hav : 0 < av) (hk1 : 0 < k1) (hk2 : 0 < k2) (hps : 0 < ps) :
    av * k2 * (ps * k1 / k2) ^ 2 / ps / (av * k1 * (ps * k1 / k2)) = 1 := by
  field_simp

/-- At the steam pressure rr·p*, the partial pressures of SiO(OH)₂ and Si(OH)₄ add up to (av·ps·k1²/k2)·(rr + rr²). -/
theorem total_silicon_pressure_in_reduced_steam_pressure (av k1 k2 ps rr : ℝ) (hav : 0 < av) (hk1 : 0 < k1) (hk2 : 0 < k2) (hps : 0 < ps)
    (hrr : 0 < rr) :
    av * k1 * (rr * ps * k1 / k2) + av * k2 * (rr * ps * k1 / k2) ^ 2 / ps = av * ps * k1 ^ 2 / k2 * (rr + rr ^ 2) := by
  field_simp

/-- For two endothermic reactions with constant standard enthalpies and entropies, the derivative of ln(k1/k2) = ln(p*/ps) with respect to the temperature tt is (h1 − h2)/tt². -/
theorem temperature_derivative_of_log_crossover_pressure (tt h1 h2 s1 s2 : ℝ) (htt : 0 < tt) (hh1 : 0 < h1) (hh2 : 0 < h2) :
    deriv (fun tt ↦ log (exp (s1 - h1 / tt) / exp (s2 - h2 / tt))) tt = (h1 - h2) / tt ^ 2 := by
  have hder : HasDerivAt (fun tt ↦ log (exp (s1 - h1 / tt) / exp (s2 - h2 / tt))) _ tt :=
    ((((hasDerivAt_const _ h1).fun_div (hasDerivAt_id' _) (by positivity)).const_sub s1).exp.fun_div (((hasDerivAt_const _ h2).fun_div (hasDerivAt_id' _) (by positivity)).const_sub s2).exp (by positivity)).log (by positivity)
  rw [hder.deriv]
  field_simp
  ring

end CrossoverBetweenSioOhAndSi
